import Mathlib

/-!
# Filling and emptying of a precursor in a gate dielectric

A precursor in the gate dielectric of a ring-oscillator transistor fills during the on phase and empties during the low phase. Its occupancy is a number between 0 (empty) and 1 (full). Capture is assumed to act only in the on phase, with time constant tc, and emission only in the low phase, with time constant te. Each time constant is fixed during its phase. The time t is counted from the start of the phase in question, and p is the occupancy at that start. The occupancy after time t is 1 − (1 − p)·exp(−t/tc) in the on phase and p·exp(−t/te) in the low phase.
-/

open Real

namespace FillingAndEmptyingOfAPrecursor

/-- In the on phase, the occupancy 1 − (1 − p)·exp(−t/tc) rises at a rate equal to the empty fraction divided by the capture time constant. -/
theorem on_phase_occupancy_satisfies_capture_equation (tc t p : ℝ) (htc : 0 < tc) (ht : 0 < t) (hp : 0 < p) :
    deriv (fun t ↦ 1 - (1 - p) * exp ((-t) / tc)) t = (1 - (1 - (1 - p) * exp ((-t) / tc))) / tc := by
  have hder : HasDerivAt (fun t ↦ 1 - (1 - p) * exp ((-t) / tc)) _ t :=
    (((hasDerivAt_id' _).fun_neg.div_const tc).exp.const_mul (1 - p)).const_sub 1
  rw [hder.deriv]
  ring

/-- In the low phase, the occupancy p·exp(−t/te) falls at a rate equal to the occupancy itself divided by the emission time constant. -/
theorem low_phase_occupancy_satisfies_emission_equation (te t p : ℝ) (hte : 0 < te) (ht : 0 < t) (hp : 0 < p) :
    deriv (fun t ↦ p * exp ((-t) / te)) t = (-p) * exp ((-t) / te) / te := by
  have hder : HasDerivAt (fun t ↦ p * exp ((-t) / te)) _ t :=
    ((hasDerivAt_id' _).fun_neg.div_const te).exp.const_mul p
  rw [hder.deriv]
  ring

end FillingAndEmptyingOfAPrecursor
